import Mathlib

/-!
# Conductance slope of a thermally broadened single-electron transistor

A single-electron transistor carries current through one non-degenerate level between two leads at temperature T. The linear conductance G is considered in the limit where the tunnel broadening of the level is much smaller than kT, with k Boltzmann's constant, and the tunnel rates do not depend on energy.

E is the energy needed to add the next electron to the island, measured from the common chemical potential of the leads at zero bias, and y = E/kT. F = 1/(exp(y) + 1) is the Fermi function of the leads at E. With Gmax the conductance at the top of the peak, G/Gmax = 4F(1 − F). The symbol v stands for (1 − 2F)², and v(1 − v)² is the square of the dimensionless slope d(G/Gmax)/dy.
-/

open Real

namespace ConductanceSlopeOfAThermallyBroadened

/-- For y > 0, the derivative of the normalized conductance G/Gmax = 4F(1 − F) with respect to y is −4F(1 − F)(1 − 2F). -/
theorem deriv_normalized_conductance (y F : ℝ) (hy : 0 < y) (eF : F = 1 / (exp y + 1)) :
    deriv (fun y ↦ 4 * (1 / (exp y + 1)) * (1 - 1 / (exp y + 1))) y = (-4) * F * (1 - F) * (1 - 2 * F) := by
  subst eF
  have hder : HasDerivAt (fun y ↦ 4 * (1 / (exp y + 1)) * (1 - 1 / (exp y + 1))) _ y :=
    (((hasDerivAt_const _ 1).fun_div ((hasDerivAt_id' _).exp.add_const 1) (by positivity)).const_mul 4).fun_mul (((hasDerivAt_const _ 1).fun_div ((hasDerivAt_id' _).exp.add_const 1) (by positivity)).const_sub 1)
  rw [hder.deriv]
  field_simp
  ring

/-- For v > 0, the difference between 4/27 and the squared dimensionless slope v(1 − v)² equals (v − 1/3)²(4/3 − v). -/
theorem squared_slope_gap_factorization (v : ℝ) (hv : 0 < v) :
    4 / 27 - v * (1 - v) ^ 2 = (v - 1 / 3) ^ 2 * (4 / 3 - v) := by
  ring

end ConductanceSlopeOfAThermallyBroadened
